import Mathlib

/-!
# Thermal stresses in a circular metal line bonded inside an elastic dielectric

A long metal cylinder of radius a, the line, is bonded inside a dielectric matrix; both are isotropic and linearly elastic. They are cooled uniformly from a stress-free state, giving the mismatch strain e = (line's expansion coefficient − matrix's) × temperature drop. Tension is positive. L, G and Lm, Gm are the Lamé constants of line and matrix (G, Gm shear moduli); B=L+2G/3 is the line's bulk modulus; Ssum=Gm+L+G. Displacements are measured from the matrix's free contraction; r is distance from the axis, ez the uniform axial strain. The radial displacement is c1·r in the line and um=c1·r+c2·a²/r in the matrix, c1 being a separate constant in each. In the matrix, trm is the strain trace, srrm the radial and sttm the hoop stress. For an infinite matrix, st, sz and sh are the line's transverse, axial and mean stresses.
-/

open Real

namespace ThermalStressesInACircularMetal

/-- For elastic strains c1 + e in both transverse directions and ez + e along the axis, with c1, ez and e positive, Hooke's law gives the transverse stress in the line as 2(L + G)·c1 + L·ez + 3Be. -/
theorem line_transverse_stress_from_hooke_law (L G e c1 ez B : ℝ) (hL : 0 < L) (hG : 0 < G) (he : 0 < e) (hc1 : 0 < c1) (hez : 0 < ez)
    (eB : B = L + 2 * G / 3) :
    L * (2 * c1 + ez + 3 * e) + 2 * G * (c1 + e) = 2 * (L + G) * c1 + L * ez + 3 * B * e := by
  subst eB
  ring

/-- For elastic strains c1 + e in both transverse directions and ez + e along the axis, with c1, ez and e positive, Hooke's law gives the axial stress in the line as 2L·c1 + (L + 2G)·ez + 3Be. -/
theorem line_axial_stress_from_hooke_law (L G e c1 ez B : ℝ) (hL : 0 < L) (hG : 0 < G) (he : 0 < e) (hc1 : 0 < c1) (hez : 0 < ez)
    (eB : B = L + 2 * G / 3) :
    L * (2 * c1 + ez + 3 * e) + 2 * G * (ez + e) = 2 * L * c1 + (L + 2 * G) * ez + 3 * B * e := by
  subst eB
  ring

/-- For the radial displacement c1·r + c2·a²/r and axial strain ez, with c1, c2 and ez positive, Hooke's law gives the radial stress in the matrix as 2(Lm + Gm)·c1 + Lm·ez − 2Gm·c2·a²/r². -/
theorem matrix_radial_stress_from_displacement (r a Lm Gm c1 c2 ez um trm srrm : ℝ) (hr : 0 < r) (ha : 0 < a) (hLm : 0 < Lm)
    (hGm : 0 < Gm) (hc1 : 0 < c1) (hc2 : 0 < c2) (hez : 0 < ez)
    (eum : um = c1 * r + c2 * a ^ 2 / r)
    (etrm : trm = deriv (fun r ↦ c1 * r + c2 * a ^ 2 / r) r + um / r + ez)
    (esrrm : srrm = Lm * trm + 2 * Gm * deriv (fun r ↦ c1 * r + c2 * a ^ 2 / r) r) :
    srrm = 2 * (Lm + Gm) * c1 + Lm * ez - 2 * Gm * c2 * a ^ 2 / r ^ 2 := by
  subst esrrm etrm eum
  have hder : HasDerivAt (fun r ↦ c1 * r + c2 * a ^ 2 / r) _ r :=
    ((hasDerivAt_id' _).const_mul c1).fun_add ((hasDerivAt_const _ (c2 * a ^ 2)).fun_div (hasDerivAt_id' _) (by positivity))
  rw [hder.deriv]
  field_simp
  ring

/-- For the radial displacement c1·r + c2·a²/r and axial strain ez, with c1, c2 and ez positive, Hooke's law gives the hoop stress in the matrix as 2(Lm + Gm)·c1 + Lm·ez + 2Gm·c2·a²/r². -/
theorem matrix_hoop_stress_from_displacement (r a Lm Gm c1 c2 ez um trm sttm : ℝ) (hr : 0 < r) (ha : 0 < a) (hLm : 0 < Lm)
    (hGm : 0 < Gm) (hc1 : 0 < c1) (hc2 : 0 < c2) (hez : 0 < ez)
    (eum : um = c1 * r + c2 * a ^ 2 / r)
    (etrm : trm = deriv (fun r ↦ c1 * r + c2 * a ^ 2 / r) r + um / r + ez)
    (esttm : sttm = Lm * trm + 2 * Gm * um / r) :
    sttm = 2 * (Lm + Gm) * c1 + Lm * ez + 2 * Gm * c2 * a ^ 2 / r ^ 2 := by
  subst esttm etrm eum
  have hder : HasDerivAt (fun r ↦ c1 * r + c2 * a ^ 2 / r) _ r :=
    ((hasDerivAt_id' _).const_mul c1).fun_add ((hasDerivAt_const _ (c2 * a ^ 2)).fun_div (hasDerivAt_id' _) (by positivity))
  rw [hder.deriv]
  field_simp
  ring

/-- For the radial displacement c1·r + c2·a²/r and axial strain ez, with c1, c2 and ez positive, Hooke's law gives the axial stress in the matrix as 2Lm·c1 + (Lm + 2Gm)·ez, independent of r and c2. -/
theorem matrix_axial_stress_from_displacement (r a Lm Gm c1 c2 ez um trm : ℝ) (hr : 0 < r) (ha : 0 < a) (hLm : 0 < Lm) (hGm : 0 < Gm)
    (hc1 : 0 < c1) (hc2 : 0 < c2) (hez : 0 < ez) (eum : um = c1 * r + c2 * a ^ 2 / r)
    (etrm : trm = deriv (fun r ↦ c1 * r + c2 * a ^ 2 / r) r + um / r + ez) :
    Lm * trm + 2 * Gm * ez = 2 * Lm * c1 + (Lm + 2 * Gm) * ez := by
  subst etrm eum
  have hder : HasDerivAt (fun r ↦ c1 * r + c2 * a ^ 2 / r) _ r :=
    ((hasDerivAt_id' _).const_mul c1).fun_add ((hasDerivAt_const _ (c2 * a ^ 2)).fun_div (hasDerivAt_id' _) (by positivity))
  rw [hder.deriv]
  field_simp
  ring

/-- The line's transverse stress st = 3Be·Gm/Ssum and axial stress sz = 3Be·(Gm + G)/Ssum satisfy sz = 3Be − L·st/Gm. -/
theorem line_axial_stress_in_terms_of_transverse_stress (L G Gm e B Ssum st sz : ℝ) (hL : 0 < L) (hG : 0 < G) (hGm : 0 < Gm) (he : 0 < e)
    (eB : B = L + 2 * G / 3) (eSsum : Ssum = Gm + L + G) (est : st = 3 * B * e * Gm / Ssum)
    (esz : sz = 3 * B * e * (Gm + G) / Ssum) :
    sz = 3 * B * e - L * st / Gm := by
  subst esz est eSsum eB
  field_simp
  ring

/-- The ratio of the line's axial stress sz = 3Be·(Gm + G)/Ssum to its transverse stress st = 3Be·Gm/Ssum is 1 + G/Gm. -/
theorem line_axial_to_transverse_stress_ratio (L G Gm e B Ssum st sz : ℝ) (hL : 0 < L) (hG : 0 < G) (hGm : 0 < Gm) (he : 0 < e)
    (eB : B = L + 2 * G / 3) (eSsum : Ssum = Gm + L + G) (est : st = 3 * B * e * Gm / Ssum)
    (esz : sz = 3 * B * e * (Gm + G) / Ssum) :
    sz / st = 1 + G / Gm := by
  subst esz est eSsum eB
  field_simp

/-- With st = 3Be·Gm/Ssum and sz = 3Be·(Gm + G)/Ssum, the average (2·st + sz)/3 of the line's three normal stresses equals sh = Be·(3Gm + G)/Ssum. -/
theorem line_mean_stress_formula (L G Gm e B Ssum sh st sz : ℝ) (hL : 0 < L) (hG : 0 < G) (hGm : 0 < Gm) (he : 0 < e)
    (eB : B = L + 2 * G / 3) (eSsum : Ssum = Gm + L + G)
    (esh : sh = B * e * (3 * Gm + G) / Ssum) (est : st = 3 * B * e * Gm / Ssum)
    (esz : sz = 3 * B * e * (Gm + G) / Ssum) :
    (2 * st + sz) / 3 = sh := by
  subst esz est esh eSsum eB
  ring

/-- For the matrix displacement −(3Be/(2·Ssum))·a²/r, the radial stress, taken as 2Gm times the radial strain, equals st·a²/r², where st = 3Be·Gm/Ssum. -/
theorem matrix_radial_stress_decays_as_inverse_square (r a L G Gm e B Ssum st : ℝ) (hr : 0 < r) (ha : 0 < a) (hL : 0 < L) (hG : 0 < G)
    (hGm : 0 < Gm) (he : 0 < e) (eB : B = L + 2 * G / 3) (eSsum : Ssum = Gm + L + G)
    (est : st = 3 * B * e * Gm / Ssum) :
    2 * Gm * deriv (fun r ↦ (-3) * (L + 2 * G / 3) * e / (2 * (Gm + L + G)) * a ^ 2 / r) r = st * a ^ 2 / r ^ 2 := by
  subst est eSsum eB
  have hder : HasDerivAt (fun r ↦ (-3) * (L + 2 * G / 3) * e / (2 * (Gm + L + G)) * a ^ 2 / r) _ r :=
    (hasDerivAt_const _ ((-3) * (L + 2 * G / 3) * e / (2 * (Gm + L + G)) * a ^ 2)).fun_div (hasDerivAt_id' _) (by positivity)
  rw [hder.deriv]
  field_simp
  ring

/-- At fixed L, G and e, the derivative of the line's mean stress Be·(3Gm + G)/(Gm + L + G) with respect to the matrix shear modulus Gm is 3B²e/Ssum². -/
theorem mean_stress_derivative_in_matrix_shear_modulus (L G Gm e B Ssum : ℝ) (hL : 0 < L) (hG : 0 < G) (hGm : 0 < Gm) (he : 0 < e)
    (eB : B = L + 2 * G / 3) (eSsum : Ssum = Gm + L + G) :
    deriv (fun Gm ↦ (L + 2 * G / 3) * e * (3 * Gm + G) / (Gm + L + G)) Gm = 3 * B ^ 2 * e / Ssum ^ 2 := by
  subst eSsum eB
  have hder : HasDerivAt (fun Gm ↦ (L + 2 * G / 3) * e * (3 * Gm + G) / (Gm + L + G)) _ Gm :=
    ((((hasDerivAt_id' _).const_mul 3).add_const G).const_mul ((L + 2 * G / 3) * e)).fun_div (((hasDerivAt_id' _).add_const L).add_const G) (by positivity)
  rw [hder.deriv]
  ring

end ThermalStressesInACircularMetal
